import Mathlib

/-!
# Dissolved fluoride and calcium dose in fluoride precipitation

A fluoride solution, free of calcium at first, is dosed with calcium chloride and comes to equilibrium, with or without solid CaF₂. The salt dissociates completely, the volume stays constant, and HF is neglected. Dissolved fluoride consists of F⁻ and the ion pair CaF⁺.

Here x is the free calcium concentration [Ca²⁺], k = [CaF⁺]/([Ca²⁺][F⁻]) is the formation constant of the ion pair, and q is the solubility product of CaF₂, equal to [Ca²⁺][F⁻]² when the solid is present. Both are constants in terms of concentrations. The total amount of fluoride per volume is f0.

Over the solid, the dissolved fluoride is √(q/x)·(1 + k·x). Without the solid, the dose, as the amount of CaCl₂ added per volume, is x + k·x·f0/(1 + k·x).
-/

open Real

namespace DissolvedFluorideAndCalciumDoseIn

/-- Over solid CaF₂, at the free calcium concentration 1/k, the total dissolved fluoride is 2√(q·k). -/
theorem dissolved_fluoride_at_inverse_formation_constant (k q : ℝ) (hk : 0 < k) (hq : 0 < q) :
    √(q / (1 / k)) * (1 + k * (1 / k)) = 2 * √(q * k) := by
  field_simp
  ring

/-- Without solid CaF₂, the derivative of the calcium chloride dose with respect to the free calcium concentration x is 1 + k·f0/(1 + k·x)². -/
theorem deriv_dose_without_solid (x k f0 : ℝ) (hx : 0 < x) (hk : 0 < k) (hf0 : 0 < f0) :
    deriv (fun x ↦ x + k * x * f0 / (1 + k * x)) x = 1 + k * f0 / (1 + k * x) ^ 2 := by
  have hder : HasDerivAt (fun x ↦ x + k * x * f0 / (1 + k * x)) _ x :=
    (hasDerivAt_id' _).fun_add ((((hasDerivAt_id' _).const_mul k).mul_const f0).fun_div (((hasDerivAt_id' _).const_mul k).const_add 1) (by positivity))
  rw [hder.deriv]
  ring

end DissolvedFluorideAndCalciumDoseIn
